import Mathlib

/-!
# Field-enhanced emission from a trap: contact model and Hurkx factor

A trap emits carriers thermally into a parabolic band (mass m) in a uniform field F, without Coulomb attraction; q is the elementary charge, kT the thermal energy. Put f = F/F₀ with F₀ = √(24m(kT)³)/(qħ). For a deep trap, the field multiplies the emission rate by exp(f²) in the contact model (point coupling through a bath of constant spectral weight), and by 1 + G_H, with G_H = 2√(3π)·f·exp(f²), in the Hurkx expression. The contact factor comes from the Airy integral L(s) = ∫Ai²(z)exp(sz)dz = exp(s³/12)/(2√(πs)). These closed forms are taken as given.

The symbol sv is s = (q²ħ²F²/(2m))^(1/3)/kT; en and ep are the electron and hole emission rates. Without recapture, the steady-state electron occupancy is ep/(en + ep). bb is 1/kT. In the activation-energy theorem aa is qħF/√(24m), so f² = aa²·bb³; in the Hurkx theorem aa is f itself.
-/

open Real

namespace FieldEnhancedEmissionFromATrap

/-- For s > 0, the closed form L(s) = exp(s³/12)/(2√(πs)) satisfies the differential equation 4s·L′ = (s³ − 2)·L. -/
theorem airy_integral_closed_form_satisfies_ode (sv : ℝ) (hsv : 0 < sv) :
    4 * sv * deriv (fun sv ↦ exp (sv ^ 3 / 12) / (2 * √(π * sv))) sv = (sv ^ 3 - 2) * exp (sv ^ 3 / 12) / (2 * √(π * sv)) := by
  have hder : HasDerivAt (fun sv ↦ exp (sv ^ 3 / 12) / (2 * √(π * sv))) _ sv :=
    (((hasDerivAt_id' _).fun_pow 3).div_const 12).exp.fun_div ((((hasDerivAt_id' _).const_mul π).sqrt (by positivity)).const_mul 2) (by positivity)
  rw [hder.deriv]
  field_simp
  rw [Real.sq_sqrt (by positivity)]
  ring

/-- For positive emission rates and electron occupancy n = ep/(en + ep), the hole emission per trap, ep·(1 − n), equals the pair generation rate en·ep/(en + ep). -/
theorem pair_rate_at_steady_state_occupancy (en ep : ℝ) (hen : 0 < en) (hep : 0 < ep) :
    ep * (1 - ep / (en + ep)) = en * ep / (en + ep) := by
  field_simp
  ring

/-- At fixed field and mass, 1/kT times the derivative of the logarithm of the contact factor exp(f²) with respect to 1/kT equals (3/2)·2f². This is the lowering of the activation energy in units of kT. -/
theorem contact_activation_energy_lowering (aa bb : ℝ) (haa : 0 < aa) (hbb : 0 < bb) :
    bb * deriv (fun bb ↦ log (exp (aa ^ 2 * bb ^ 3))) bb = 3 / 2 * 2 * aa ^ 2 * bb ^ 3 := by
  have hder : HasDerivAt (fun bb ↦ log (exp (aa ^ 2 * bb ^ 3))) _ bb :=
    (((hasDerivAt_id' _).fun_pow 3).const_mul (aa ^ 2)).exp.log (by positivity)
  rw [hder.deriv]
  field_simp
  ring

/-- For f > 0, the slope of the Hurkx factor against the reduced field on logarithmic axes, f·d ln(1 + G_H)/df, equals (1 + 2f²)·G_H/(1 + G_H). -/
theorem hurkx_factor_log_log_slope (aa : ℝ) (haa : 0 < aa) :
    aa * deriv (fun aa ↦ log (1 + 2 * √(3 * π) * aa * exp (aa ^ 2))) aa = (1 + 2 * aa ^ 2) * 2 * √(3 * π) * aa * exp (aa ^ 2) / (1 + 2 * √(3 * π) * aa * exp (aa ^ 2)) := by
  have hder : HasDerivAt (fun aa ↦ log (1 + 2 * √(3 * π) * aa * exp (aa ^ 2))) _ aa :=
    ((((hasDerivAt_id' _).const_mul (2 * √(3 * π))).fun_mul ((hasDerivAt_id' _).fun_pow 2).exp).const_add 1).log (by positivity)
  rw [hder.deriv]
  ring

end FieldEnhancedEmissionFromATrap
